import Mathlib

/-!
# Symmetric transmission through an absorbing mosaic crystal plate

A monochromatic beam is diffracted in symmetric transmission (Laue case) by a parallel-sided plate of mosaic blocks that scatter kinematically and add in intensity. L is the plate thickness, th the Bragg angle, m the linear attenuation coefficient for power, and q the integrated reflecting power per unit path.

To first order in q, the integrated reflection is ρ = (q·L/cos th)·exp(−m·L/cos th) = (q/m)·y·exp(−y), where y = m·L/cos th.

Beyond first order (secondary extinction), the direct power P and diffracted power Pₕ, both as fractions of the incident power, are taken to obey dP/dz = −(m + s)P + sPₕ and dPₕ/dz = −(m + s)Pₕ + sP. Here z is the path length along the beam (depth divided by cos th), and s is the fraction of power diffracted per unit path at a given rocking angle.
-/

open Real

namespace SymmetricTransmissionThroughAnAbsorbingMosaic

/-- The scaled integrated reflection in transmission, m·ρ/q = y·exp(−y), has derivative (1 − y)·exp(−y) with respect to the scaled thickness y > 0. -/
theorem deriv_scaled_transmission_reflection (y : ℝ) (hy : 0 < y) :
    deriv (fun y ↦ y * exp (-y)) y = (1 - y) * exp (-y) := by
  have hder : HasDerivAt (fun y ↦ y * exp (-y)) _ y :=
    (hasDerivAt_id' _).fun_mul (hasDerivAt_id' _).fun_neg.exp
  rw [hder.deriv]
  ring

/-- At fixed reflecting power q, thickness L and Bragg angle th, the derivative of the integrated reflection ρ with respect to the attenuation coefficient m is −(L/cos th)·ρ. -/
theorem deriv_transmission_reflection_wrt_attenuation (m q L th : ℝ) (hm : 0 < m) (hq : 0 < q) (hL : 0 < L) (hth : 0 < th) (hne : cos th ≠ 0) :
    deriv (fun m ↦ q * L / cos th * exp ((-m) * L / cos th)) m = (-L) / cos th * q * L / cos th * exp ((-m) * L / cos th) := by
  have hder : HasDerivAt (fun m ↦ q * L / cos th * exp ((-m) * L / cos th)) _ m :=
    (((hasDerivAt_id' _).fun_neg.mul_const L).div_const (cos th)).exp.const_mul (q * L / cos th)
  rw [hder.deriv]
  ring

/-- With Pₕ = exp(−m·z)·(1 − exp(−2·s·z))/2 and P = exp(−m·z)·(1 + exp(−2·s·z))/2, the diffracted power satisfies dPₕ/dz = −(m + s)Pₕ + sP. -/
theorem diffracted_power_satisfies_exchange_equation (m z s : ℝ) (hm : 0 < m) (hz : 0 < z) (hs : 0 < s) :
    deriv (fun z ↦ exp ((-m) * z) * (1 - exp ((-2) * s * z)) / 2) z = (-(m + s)) * exp ((-m) * z) * (1 - exp ((-2) * s * z)) / 2 + s * exp ((-m) * z) * (1 + exp ((-2) * s * z)) / 2 := by
  have hder : HasDerivAt (fun z ↦ exp ((-m) * z) * (1 - exp ((-2) * s * z)) / 2) _ z :=
    (((hasDerivAt_id' _).const_mul (-m)).exp.fun_mul (((hasDerivAt_id' _).const_mul ((-2) * s)).exp.const_sub 1)).div_const 2
  rw [hder.deriv]
  ring

/-- With P = exp(−m·z)·(1 + exp(−2·s·z))/2 and Pₕ = exp(−m·z)·(1 − exp(−2·s·z))/2, the direct power satisfies dP/dz = −(m + s)P + sPₕ. -/
theorem direct_power_satisfies_exchange_equation (m z s : ℝ) (hm : 0 < m) (hz : 0 < z) (hs : 0 < s) :
    deriv (fun z ↦ exp ((-m) * z) * (1 + exp ((-2) * s * z)) / 2) z = (-(m + s)) * exp ((-m) * z) * (1 + exp ((-2) * s * z)) / 2 + s * exp ((-m) * z) * (1 - exp ((-2) * s * z)) / 2 := by
  have hder : HasDerivAt (fun z ↦ exp ((-m) * z) * (1 + exp ((-2) * s * z)) / 2) _ z :=
    (((hasDerivAt_id' _).const_mul (-m)).exp.fun_mul (((hasDerivAt_id' _).const_mul ((-2) * s)).exp.const_add 1)).div_const 2
  rw [hder.deriv]
  ring

end SymmetricTransmissionThroughAnAbsorbingMosaic
